import Mathlib

/-!
# Hydrodynamic surface plasmon at a hard wall: surface current and decay constant

A metal fills z < 0 and a dielectric of relative permittivity ed fills z > 0. The metal is an electron gas in a polarisable background of relative permittivity eb. A small, undamped, unretarded wave of angular frequency ω and wavenumber q runs along the surface, which no electron crosses. The pressure force density is −m bt² times the gradient of the electron density change, with m the electron mass.

e0 is the vacuum permittivity, Om the plasma frequency without background, and wp the bulk one with background. wp2 is wp², w2k is ω², and ws2 is the squared surface plasmon frequency for q → 0. The induced charge density decays into the metal as exp(kap z), and K2 is kap² for q → 0. The potential in the metal is A exp(qz) − B exp(kap z) if kap ≠ q, and (A − D z) exp(qz) if kap = q.
-/

open Real

namespace HydrodynamicSurfacePlasmonAtAHard

/-- For the potential A exp(qz) − B exp(kap z) and its charge density, the field and pressure terms at the surface, which make up −iω times the normal current density, add up to −e0 eb (wp² q A − ω² kap B). -/
theorem surface_field_and_pressure_terms (q kap bt wp A B e0 eb w2k : ℝ) (hq : 0 < q) (hkap : 0 < kap) (hbt : 0 < bt)
    (hwp : 0 < wp) (hA : 0 < A) (hB : 0 < B) (he0 : 0 < e0) (heb : 0 < eb)
    (ew2k : w2k = wp ^ 2 - bt ^ 2 * (kap ^ 2 - q ^ 2)) :
    (-e0) * eb * wp ^ 2 * deriv (fun z ↦ A * exp (q * z) - B * exp (kap * z)) 0 - bt ^ 2 * deriv (fun z ↦ e0 * eb * (kap ^ 2 - q ^ 2) * B * exp (kap * z)) 0 = (-e0) * eb * (wp ^ 2 * q * A - w2k * kap * B) := by
  subst ew2k
  have hder1 : HasDerivAt (fun z ↦ A * exp (q * z) - B * exp (kap * z)) _ 0 :=
    (((hasDerivAt_id' _).const_mul q).exp.const_mul A).fun_sub (((hasDerivAt_id' _).const_mul kap).exp.const_mul B)
  have hder2 : HasDerivAt (fun z ↦ e0 * eb * (kap ^ 2 - q ^ 2) * B * exp (kap * z)) _ 0 :=
    ((hasDerivAt_id' _).const_mul kap).exp.const_mul (e0 * eb * (kap ^ 2 - q ^ 2) * B)
  rw [hder1.deriv, hder2.deriv]
  simp
  ring

/-- The squared long-wave decay constant (wp2 − ws2)/bt² equals the permittivity ratio ed/(eb + ed) times wp2/bt². -/
theorem long_wave_decay_constant_sq_from_permittivities (bt eb ed Om wp2 ws2 K2 : ℝ) (hbt : 0 < bt) (heb : 0 < eb) (hed : 0 < ed) (hOm : 0 < Om)
    (ewp2 : wp2 = Om ^ 2 / eb) (ews2 : ws2 = Om ^ 2 / (eb + ed))
    (eK2 : K2 = (wp2 - ws2) / bt ^ 2) :
    K2 = ed / (eb + ed) * wp2 / bt ^ 2 := by
  subst eK2 ews2 ewp2
  field_simp
  ring

/-- For kap = q, with the potential (A − D z) exp(qz) and its charge density, the field and pressure terms at the surface, taken here as iω times the normal current density, add up to e0 eb (wp² (q A − D) + 2 bt² q² D). -/
theorem surface_field_and_pressure_terms_equal_decay (q bt wp A D e0 eb : ℝ) (hq : 0 < q) (hbt : 0 < bt) (hwp : 0 < wp) (hA : 0 < A)
    (hD : 0 < D) (he0 : 0 < e0) (heb : 0 < eb) :
    e0 * eb * wp ^ 2 * deriv (fun z ↦ A * exp (q * z) - D * z * exp (q * z)) 0 + bt ^ 2 * deriv (fun z ↦ 2 * q * D * e0 * eb * exp (q * z)) 0 = e0 * eb * (wp ^ 2 * (q * A - D) + 2 * bt ^ 2 * q ^ 2 * D) := by
  have hder1 : HasDerivAt (fun z ↦ A * exp (q * z) - D * z * exp (q * z)) _ 0 :=
    (((hasDerivAt_id' _).const_mul q).exp.const_mul A).fun_sub (((hasDerivAt_id' _).const_mul D).fun_mul ((hasDerivAt_id' _).const_mul q).exp)
  have hder2 : HasDerivAt (fun z ↦ 2 * q * D * e0 * eb * exp (q * z)) _ 0 :=
    ((hasDerivAt_id' _).const_mul q).exp.const_mul (2 * q * D * e0 * eb)
  rw [hder1.deriv, hder2.deriv]
  simp
  ring

end HydrodynamicSurfacePlasmonAtAHard
